import Mathlib

/-!
# Air pressure in the groove of a double seal after its pump valve closes

Two concentric rings seal a vacuum chamber against the atmosphere, and air leaks through them into and out of the groove between them. At time zero the valve to the groove pump closes. The temperature is uniform, the groove has a single pressure, and the chamber is held at zero air pressure. Each ring passes a throughput (pressure times volume per time) equal to its constant conductance times the air pressure difference across it. The rings and walls neither store nor release gas.

The conductances of the outer and inner ring are c1 and c2, pa is the air pressure outside, and vv is the groove volume. The time since the valve closed is tt, p0 is the groove pressure at time zero, and pt is the groove pressure at time tt, given by an exponential approach to c1·pa/(c1 + c2).
-/

open Real

namespace AirPressureInTheGrooveOf

/-- The exponential formula for the groove pressure satisfies the gas balance with the pump valve closed: the groove volume times the time derivative of the pressure equals c1·pa − (c1 + c2)·pt. -/
theorem closed_groove_pressure_satisfies_gas_balance (c1 c2 pa vv tt p0 pt : ℝ) (hc1 : 0 < c1) (hc2 : 0 < c2) (hpa : 0 < pa) (hvv : 0 < vv)
    (htt : 0 < tt) (hp0 : 0 < p0)
    (ept : pt = c1 * pa / (c1 + c2) - (c1 * pa / (c1 + c2) - p0) * exp ((-(c1 + c2)) * tt / vv)) :
    vv * deriv (fun tt ↦ c1 * pa / (c1 + c2) - (c1 * pa / (c1 + c2) - p0) * exp ((-(c1 + c2)) * tt / vv)) tt = c1 * pa - (c1 + c2) * pt := by
  subst ept
  have hder : HasDerivAt (fun tt ↦ c1 * pa / (c1 + c2) - (c1 * pa / (c1 + c2) - p0) * exp ((-(c1 + c2)) * tt / vv)) _ tt :=
    ((((hasDerivAt_id' _).const_mul (-(c1 + c2))).div_const vv).exp.const_mul (c1 * pa / (c1 + c2) - p0)).const_sub (c1 * pa / (c1 + c2))
  rw [hder.deriv]
  field_simp
  ring

/-- At time zero, the exponential formula for the groove pressure gives the initial pressure p0. -/
theorem closed_groove_pressure_at_time_zero (c1 c2 pa vv p0 : ℝ) (hc1 : 0 < c1) (hc2 : 0 < c2) (hpa : 0 < pa) (hvv : 0 < vv)
    (hp0 : 0 < p0) :
    c1 * pa / (c1 + c2) - (c1 * pa / (c1 + c2) - p0) * exp ((-(c1 + c2)) * 0 / vv) = p0 := by
  norm_num

end AirPressureInTheGrooveOf
